import Mathlib

/-!
# Silicon growth from silane on a hydrogen-blocked surface

Silicon grows from silane, of flux F, on a surface with Nₛ independently occupied sites per area, each free or holding one H atom. In the theorems, q is the steady fraction of occupied sites, and d is the desorption coefficient: H₂ leaves irreversibly at dq² molecules per area and time. A silane molecule needs two free sites, sticks with probability S₀(1−q)², and delivers one Si atom and four H atoms.

The steady hydrogen balance 4FS₀(1−q)² = 2dq² gives x = √(2FS₀/d) = q/(1−q). The growth flux, in Si atoms per area and time, is then R = FS₀/(1+x)² = dq²/2, with the limits FS₀ at low flux and d/2 at high flux. Small departures from the steady coverage relax with the time constant τ = Nₛ/(4dx). Depositing one layer takes the time Nₛ/R, so the ratio of relaxation time to layer time is R/(4dx).
-/

open Real

namespace SiliconGrowthFromSilaneOnA

/-- Where the low-flux and high-flux limits are equal, FS₀ = d/2, the growth flux FS₀/(1 + √(2FS₀/d))² equals d/8. -/
theorem growth_flux_at_crossover (d : ℝ) (hd : 0 < d) :
    d / 2 / (1 + √(2 * (d / 2) / d)) ^ 2 = d / 8 := by
  field_simp
  ring

/-- With R = dq²/2 and x = q/(1−q), the ratio R/(4dx) of the relaxation time to the layer time equals q(1−q)/8. -/
theorem relaxation_to_layer_time_ratio (d q : ℝ) (hd : 0 < d) (hq : 0 < q) (hne : 4 * d * q / (1 - q) ≠ 0) (hne1 : 1 - q ≠ 0) :
    d * q ^ 2 / 2 / (4 * d * q / (1 - q)) = q * (1 - q) / 8 := by
  field_simp
  ring

/-- The difference between 1/32 and the ratio q(1−q)/8 of the relaxation time to the layer time equals (q − 1/2)²/8. -/
theorem time_ratio_gap_to_one_thirty_second (q : ℝ) (hq : 0 < q) :
    1 / 32 - q * (1 - q) / 8 = (q - 1 / 2) ^ 2 / 8 := by
  ring

end SiliconGrowthFromSilaneOnA
